import Mathlib

/-!
# Partial fractions and pole symmetry in the dispersion integral of a K edge

In a model of a sharp K edge, the absorptive part of the atomic scattering factor is zero below the edge energy E₀ and D·(E₀/ε)² at energies ε above it, where D is the edge height. The dispersion relation then gives the real part at photon energy E, minus its high-energy limit, as (2·D·E₀²/π) times the principal-value integral of 1/(ε·(E² − ε²)) over ε from E₀ to infinity. With u = ε² and q = E², this becomes (D·E₀²/π) times the principal-value integral of 1/(u·(q − u)) over u from E₀² to infinity.

In the first theorem, u and q are these squared energies. In the second, w is the photon energy E, and t is the distance of the two integration energies w − t and w + t from w.
-/

open Real

namespace PartialFractionsAndPoleSymmetryIn

/-- For the squared integration energy u and the squared photon energy q, the fraction 1/(u·(q − u)) equals the sum of 1/u and 1/(q − u), divided by q. -/
theorem partial_fractions_in_squared_energies (u q : ℝ) (hu : 0 < u) (hq : 0 < q) (hne : u * (q - u) ≠ 0) (hne1 : q - u ≠ 0) :
    1 / (u * (q - u)) = (1 / u + 1 / (q - u)) / q := by
  field_simp
  ring

/-- The values of 1/(ε·(w² − ε²)) at the integration energies ε = w − t and ε = w + t, equally far below and above the photon energy w, add up to 6w/((w² − t²)·(4w² − t²)). -/
theorem sum_at_energies_symmetric_about_pole (t w : ℝ) (ht : 0 < t) (hw : 0 < w) (hne : (w - t) * (w ^ 2 - (w - t) ^ 2) ≠ 0)
    (hne1 : (w + t) * (w ^ 2 - (w + t) ^ 2) ≠ 0)
    (hne2 : (w ^ 2 - t ^ 2) * (4 * w ^ 2 - t ^ 2) ≠ 0) :
    1 / ((w - t) * (w ^ 2 - (w - t) ^ 2)) + 1 / ((w + t) * (w ^ 2 - (w + t) ^ 2)) = 6 * w / ((w ^ 2 - t ^ 2) * (4 * w ^ 2 - t ^ 2)) := by
  grind

end PartialFractionsAndPoleSymmetryIn
